import Mathlib

/-!
# Mode splitting of a doubly tuned transformer: magnetic energy and design formulas

Two identical lossless LC tanks with constant lumped elements are coupled by mutual inductance alone. Each coil has self-inductance Ls, k is the coupling coefficient (mutual inductance k·Ls), and i1, i2 are the currents entering the dotted terminals. For 0 < k < 1 the circuit has two mode frequencies, f_low = f₀/√(1+k) and f_high = f₀/√(1−k), where f₀ is the frequency of one uncoupled tank. Inverting gives k = (f_high² − f_low²)/(f_high² + f_low²) and f₀² = 2·f_high²·f_low²/(f_high² + f_low²); these relations are taken as given. For design, the modes are specified by their midpoint frequency u and their full spacing d, so that f_high = u + d/2 and f_low = u − d/2. The theorems are algebraic identities that rewrite the magnetic energy and express k and f₀² through u and d.
-/

open Real

namespace ModeSplittingOfADoublyTuned

/-- For positive k, Ls, i1 and i2, the magnetic energy Ls·i1²/2 + k·Ls·i1·i2 + Ls·i2²/2 of the coupled coils equals (Ls/4)·[(1+k)(i1+i2)² + (1−k)(i1−i2)²]. -/
theorem magnetic_energy_in_sum_and_difference_currents (k Ls i1 i2 : ℝ) (hk : 0 < k) (hLs : 0 < Ls) (hi1 : 0 < i1) (hi2 : 0 < i2) :
    Ls * i1 ^ 2 / 2 + k * Ls * i1 * i2 + Ls * i2 ^ 2 / 2 = Ls * ((1 + k) * (i1 + i2) ^ 2 + (1 - k) * (i1 - i2) ^ 2) / 4 := by
  ring

/-- For mode frequencies with positive midpoint u and positive spacing d, the expression (f_high² − f_low²)/(f_high² + f_low²) for the coupling coefficient equals u·d/(u² + d²/4). -/
theorem coupling_coefficient_from_mode_midpoint_and_spacing (u d : ℝ) (hu : 0 < u) (hd : 0 < d) (hne : (u + d / 2) ^ 2 + (u - d / 2) ^ 2 ≠ 0) :
    ((u + d / 2) ^ 2 - (u - d / 2) ^ 2) / ((u + d / 2) ^ 2 + (u - d / 2) ^ 2) = u * d / (u ^ 2 + d ^ 2 / 4) := by
  field_simp
  ring

/-- For mode frequencies with positive midpoint u and positive spacing d, the expression 2·f_high²·f_low²/(f_high² + f_low²) for the squared frequency of one uncoupled tank equals (u² − d²/4)²/(u² + d²/4). -/
theorem tank_frequency_squared_from_mode_midpoint_and_spacing (u d : ℝ) (hu : 0 < u) (hd : 0 < d) (hne : (u + d / 2) ^ 2 + (u - d / 2) ^ 2 ≠ 0) :
    2 * (u + d / 2) ^ 2 * (u - d / 2) ^ 2 / ((u + d / 2) ^ 2 + (u - d / 2) ^ 2) = (u ^ 2 - d ^ 2 / 4) ^ 2 / (u ^ 2 + d ^ 2 / 4) := by
  field_simp
  ring

end ModeSplittingOfADoublyTuned
